import Mathlib

/-!
# Phases of spin-flip sequences in a Landau–Zener sweep with a phonon bath

A spin coupled to phonons is swept through a level crossing. At time t, the diabatic ↑ levels have energy E + vv·t/2 and the ↓ levels F − vv·t/2, where vv is the sweep rate and E and F are bath eigenenergies for spin ↑ and ↓. Ea, Ec and Er are the initial, intermediate and final values of E; Fk and Fl are the values of F after the first and second flips down.

In the interaction picture, ħ times the phase is taken as (F − E)t − vv·t²/2 for a flip down and (E − F)t + vv·t²/2 for a flip back. Two flips occur at sc − tau/2 and sc + tau/2, with midpoint sc and separation tau. Four flips occur at t1, t2, t3, t4, each shifted by sc. All variables in the theorems are assumed positive.
-/

open Real

namespace PhasesOfSpinFlipSequencesIn

/-- For a flip down at sc − tau/2 and a flip back at sc + tau/2, ħ times the total phase equals sc·(vv·tau + Er − Ea) + tau·(Ea/2 + Er/2 − Fk), with no term in sc². -/
theorem two_flip_phase_linear_in_midpoint_time (sc tau vv Ea Er Fk : ℝ) (hsc : 0 < sc) (htau : 0 < tau) (hvv : 0 < vv) (hEa : 0 < Ea)
    (hEr : 0 < Er) (hFk : 0 < Fk) :
    (Fk - Ea) * (sc - tau / 2) - vv * (sc - tau / 2) ^ 2 / 2 + (Er - Fk) * (sc + tau / 2) + vv * (sc + tau / 2) ^ 2 / 2 = sc * (vv * tau + Er - Ea) + tau * (Ea / 2 + Er / 2 - Fk) := by
  ring

/-- For four flips (down, back, down, back), the derivative of ħ times the total phase with respect to the common time shift sc is vv·(t2 − t1 + t4 − t3) + Er − Ea. It depends neither on sc nor on the intermediate energies Fk, Ec and Fl. -/
theorem four_flip_phase_shift_derivative_independent_of_intermediate_energies (sc vv Ea Er Ec Fk Fl t1 t2 t3 t4 : ℝ) (hsc : 0 < sc) (hvv : 0 < vv) (hEa : 0 < Ea)
    (hEr : 0 < Er) (hEc : 0 < Ec) (hFk : 0 < Fk) (hFl : 0 < Fl) (ht1 : 0 < t1) (ht2 : 0 < t2)
    (ht3 : 0 < t3) (ht4 : 0 < t4) :
    deriv (fun sc ↦ (Fk - Ea) * (t1 + sc) - vv * (t1 + sc) ^ 2 / 2 + (Ec - Fk) * (t2 + sc) + vv * (t2 + sc) ^ 2 / 2 + (Fl - Ec) * (t3 + sc) - vv * (t3 + sc) ^ 2 / 2 + (Er - Fl) * (t4 + sc) + vv * (t4 + sc) ^ 2 / 2) sc = vv * (t2 - t1 + t4 - t3) + Er - Ea := by
  have hder : HasDerivAt (fun sc ↦ (Fk - Ea) * (t1 + sc) - vv * (t1 + sc) ^ 2 / 2 + (Ec - Fk) * (t2 + sc) + vv * (t2 + sc) ^ 2 / 2 + (Fl - Ec) * (t3 + sc) - vv * (t3 + sc) ^ 2 / 2 + (Er - Fl) * (t4 + sc) + vv * (t4 + sc) ^ 2 / 2) _ sc :=
    (((((((((hasDerivAt_id' _).const_add t1).const_mul (Fk - Ea)).fun_sub (((((hasDerivAt_id' _).const_add t1).fun_pow 2).const_mul vv).div_const 2)).fun_add (((hasDerivAt_id' _).const_add t2).const_mul (Ec - Fk))).fun_add (((((hasDerivAt_id' _).const_add t2).fun_pow 2).const_mul vv).div_const 2)).fun_add (((hasDerivAt_id' _).const_add t3).const_mul (Fl - Ec))).fun_sub (((((hasDerivAt_id' _).const_add t3).fun_pow 2).const_mul vv).div_const 2)).fun_add (((hasDerivAt_id' _).const_add t4).const_mul (Er - Fl))).fun_add (((((hasDerivAt_id' _).const_add t4).fun_pow 2).const_mul vv).div_const 2)
  rw [hder.deriv]
  ring

end PhasesOfSpinFlipSequencesIn
